import Mathlib

/-!
# Cone of heat in a silicon die: flux conservation and sensitivity of the thickness limit

A disc heater feeds power Q at uniform flux into a laterally infinite silicon die with constant conductivity k, an isothermal back and an otherwise insulated top. R is the disc's mean temperature rise divided by Q.

In the first theorem, a is the heater radius, z the depth and r the distance from the axis. A trial heat flow fills a cone of radius b = a + mz, where m is the tangent of its half-angle. Per unit power, its axial flux is 1/(πb²) and its radial flux is mr/(πb³).

The best cone gives a lower limit on die thickness: the heater radius times g(μ) = μ/(1 − μ²/2), where μ < √2 is πkR times the heater radius. In the second theorem, d is the heater radius and c = πkR, so μ = cd and the limit is d·g(cd).
-/

open Real

namespace ConeOfHeatInASilicon

/-- For positive r, z, a and m, the trial flux per unit power, with q_z = 1/(π(a + mz)²) and q_r = mr/(π(a + mz)³), has zero divergence in cylindrical coordinates: ∂q_z/∂z + (1/r)·∂(r·q_r)/∂r = 0. -/
theorem cone_heat_flux_divergence_free (r z a m : ℝ) (hr : 0 < r) (hz : 0 < z) (ha : 0 < a) (hm : 0 < m) :
    deriv (fun z ↦ 1 / (π * (a + m * z) ^ 2)) z + deriv (fun r ↦ r * m * r / (π * (a + m * z) ^ 3)) r / r = 0 := by
  have hder1 : HasDerivAt (fun z ↦ 1 / (π * (a + m * z) ^ 2)) _ z :=
    (hasDerivAt_const _ 1).fun_div (((((hasDerivAt_id' _).const_mul m).const_add a).fun_pow 2).const_mul π) (by positivity)
  have hder2 : HasDerivAt (fun r ↦ r * m * r / (π * (a + m * z) ^ 3)) _ r :=
    (((hasDerivAt_id' _).mul_const m).fun_mul (hasDerivAt_id' _)).div_const (π * (a + m * z) ^ 3)
  rw [hder1.deriv, hder2.deriv]
  field_simp
  ring

/-- For positive c and d with μ = cd and μ² ≠ 2, the derivative of the cone's thickness limit dμ/(1 − μ²/2) with respect to the heater radius d, at fixed c, is μ/(1 − μ²/2) + μ(1 + μ²/2)/(1 − μ²/2)². -/
theorem thickness_limit_derivative_wrt_heater_radius (c d : ℝ) (hc : 0 < c) (hd : 0 < d) (hne : 1 - (c * d) ^ 2 / 2 ≠ 0)
    (hne1 : (1 - (c * d) ^ 2 / 2) ^ 2 ≠ 0) :
    deriv (fun d ↦ d * (c * d) / (1 - (c * d) ^ 2 / 2)) d = c * d / (1 - (c * d) ^ 2 / 2) + c * d * (1 + (c * d) ^ 2 / 2) / (1 - (c * d) ^ 2 / 2) ^ 2 := by
  have hder : HasDerivAt (fun d ↦ d * (c * d) / (1 - (c * d) ^ 2 / 2)) _ d :=
    ((hasDerivAt_id' _).fun_mul ((hasDerivAt_id' _).const_mul c)).fun_div (((((hasDerivAt_id' _).const_mul c).fun_pow 2).div_const 2).const_sub 1) hne
  rw [hder.deriv]
  field_simp
  ring

end ConeOfHeatInASilicon
